import Mathlib

/-!
# Classical orbiting in a 12-4 potential and its parameters from deflection angles

Particles scatter classically at energy E and impact parameter b in the potential V(r) = (ep/2)[(rm/r)¹² − 3(rm/r)⁴], with well depth ep and minimum position rm; Y = (rm/r)⁴. V6 is the 12-6 potential, where rm instead marks its zero. Orbiting occurs for b = b₀ at a maximum r₀ of V_eff = V + Eb²/r², where Eb₀²/r₀² = r₀V′/2 and E = V + r₀V′/2 (primes: d/dr); y = (rm/r₀)⁴. For small Δ = b/b₀ − 1, the deflection approaches c·ln|Δ| above b₀ and 2c·ln|Δ| below, plus constants; c2 = c² = 2Eb₀²/(r₀⁴|V_eff″|). Sey and Sry are the sensitivities ∂ln(ep)/∂ln(c) and ∂ln(rm)/∂ln(c) at fixed E and b₀; their formulas are assumed. Deflections d1, d2 (above b₀) and d3, d4 (below) belong to offsets |Δ₁| > |Δ₂|; Lm = ln|Δ₁/Δ₂|; cv is a trial value of c, and est its estimate.
-/

open Real

namespace ClassicalOrbitingInAPotentialAnd

/-- The 12-4 potential takes the value −ep at r = rm. -/
theorem potential_at_rm_eq_neg_depth (rm ep : ℝ) (hrm : 0 < rm) (hep : 0 < ep) :
    ep / 2 * ((rm / rm) ^ 12 - 3 * (rm / rm) ^ 4) = -ep := by
  field_simp
  ring

/-- The radial derivative of the 12-4 potential vanishes at r = rm. -/
theorem potential_stationary_at_rm (rm ep : ℝ) (hrm : 0 < rm) (hep : 0 < ep) :
    deriv (fun r ↦ ep / 2 * ((rm / r) ^ 12 - 3 * (rm / r) ^ 4)) rm = 0 := by
  have hder : HasDerivAt (fun r ↦ ep / 2 * ((rm / r) ^ 12 - 3 * (rm / r) ^ 4)) _ rm :=
    ((((hasDerivAt_const _ rm).fun_div (hasDerivAt_id' _) (by positivity)).fun_pow 12).fun_sub ((((hasDerivAt_const _ rm).fun_div (hasDerivAt_id' _) (by positivity)).fun_pow 4).const_mul 3)).const_mul (ep / 2)
  rw [hder.deriv]
  field_simp
  ring

/-- For the 12-4 potential, rV′/2, the expression for the centrifugal energy at an orbiting radius, equals 3·ep·Y(1 − Y²). -/
theorem orbiting_centrifugal_term_12_4 (r rm ep Y : ℝ) (hr : 0 < r) (hrm : 0 < rm) (hep : 0 < ep) (eY : Y = (rm / r) ^ 4) :
    r * deriv (fun r ↦ ep / 2 * ((rm / r) ^ 12 - 3 * (rm / r) ^ 4)) r / 2 = 3 * ep * Y * (1 - Y ^ 2) := by
  subst eY
  have hder : HasDerivAt (fun r ↦ ep / 2 * ((rm / r) ^ 12 - 3 * (rm / r) ^ 4)) _ r :=
    ((((hasDerivAt_const _ rm).fun_div (hasDerivAt_id' _) (by positivity)).fun_pow 12).fun_sub ((((hasDerivAt_const _ rm).fun_div (hasDerivAt_id' _) (by positivity)).fun_pow 4).const_mul 3)).const_mul (ep / 2)
  rw [hder.deriv]
  grind

/-- For the 12-4 potential, V + rV′/2, the expression for the energy at an orbiting radius, equals ep·Y(3 − 5Y²)/2. -/
theorem orbiting_energy_12_4 (r rm ep V Y : ℝ) (hr : 0 < r) (hrm : 0 < rm) (hep : 0 < ep)
    (eV : V = ep / 2 * ((rm / r) ^ 12 - 3 * (rm / r) ^ 4)) (eY : Y = (rm / r) ^ 4) :
    V + r * deriv (fun r ↦ ep / 2 * ((rm / r) ^ 12 - 3 * (rm / r) ^ 4)) r / 2 = ep * Y * (3 - 5 * Y ^ 2) / 2 := by
  subst eY eV
  have hder : HasDerivAt (fun r ↦ ep / 2 * ((rm / r) ^ 12 - 3 * (rm / r) ^ 4)) _ r :=
    ((((hasDerivAt_const _ rm).fun_div (hasDerivAt_id' _) (by positivity)).fun_pow 12).fun_sub ((((hasDerivAt_const _ rm).fun_div (hasDerivAt_id' _) (by positivity)).fun_pow 4).const_mul 3)).const_mul (ep / 2)
  rw [hder.deriv]
  grind

/-- For the 12-6 potential V6 = 4·ep·[(rm/r)¹² − (rm/r)⁶], the orbiting energy expression V6 + r·V6′/2 equals 4·ep·[2(rm/r)⁶ − 5(rm/r)¹²]. -/
theorem orbiting_energy_12_6 (r rm ep V6 : ℝ) (hr : 0 < r) (hrm : 0 < rm) (hep : 0 < ep)
    (eV6 : V6 = 4 * ep * ((rm / r) ^ 12 - (rm / r) ^ 6)) :
    V6 + r * deriv (fun r ↦ 4 * ep * ((rm / r) ^ 12 - (rm / r) ^ 6)) r / 2 = 4 * ep * (2 * (rm / r) ^ 6 - 5 * (rm / r) ^ 12) := by
  subst eV6
  have hder : HasDerivAt (fun r ↦ 4 * ep * ((rm / r) ^ 12 - (rm / r) ^ 6)) _ r :=
    ((((hasDerivAt_const _ rm).fun_div (hasDerivAt_id' _) (by positivity)).fun_pow 12).fun_sub (((hasDerivAt_const _ rm).fun_div (hasDerivAt_id' _) (by positivity)).fun_pow 6)).const_mul (4 * ep)
  rw [hder.deriv]
  grind

/-- Twice the centrifugal term 3·ep·y(1 − y²), divided by the expression 12·ep·y(1 − 5y²) for −r₀²V_eff″, reduces to the squared slope c2 = (1 − y²)/(2(1 − 5y²)). -/
theorem squared_deflection_slope_simplifies (ep y c2 : ℝ) (hep : 0 < ep) (hy : 0 < y) (hne : 2 * (1 - 5 * y ^ 2) ≠ 0)
    (hne1 : 12 * ep * y * (1 - 5 * y ^ 2) ≠ 0)
    (ec2 : c2 = (1 - y ^ 2) / (2 * (1 - 5 * y ^ 2))) :
    2 * 3 * ep * y * (1 - y ^ 2) / (12 * ep * y * (1 - 5 * y ^ 2)) = c2 := by
  subst ec2
  field_simp
  ring

/-- The sum of squared residuals (d1 − d2 − cv·Lm)² + (d3 − d4 − 2·cv·Lm)² has zero derivative with respect to cv at est = (d1 − d2 + 2(d3 − d4))/(5·Lm). -/
theorem squared_residuals_stationary_at_slope_estimate (Lm d1 d2 d3 d4 est : ℝ) (hLm : 0 < Lm)
    (eest : est = (d1 - d2 + 2 * (d3 - d4)) / (5 * Lm)) :
    deriv (fun cv ↦ (d1 - d2 - cv * Lm) ^ 2 + (d3 - d4 - 2 * cv * Lm) ^ 2) est = 0 := by
  subst eest
  have hder : HasDerivAt (fun cv ↦ (d1 - d2 - cv * Lm) ^ 2 + (d3 - d4 - 2 * cv * Lm) ^ 2) _ ((d1 - d2 + 2 * (d3 - d4)) / (5 * Lm)) :=
    ((((hasDerivAt_id' _).mul_const Lm).const_sub (d1 - d2)).fun_pow 2).fun_add (((((hasDerivAt_id' _).const_mul 2).mul_const Lm).const_sub (d3 - d4)).fun_pow 2)
  rw [hder.deriv]
  field_simp
  ring

/-- If the squared slope is c2 = (1 − y²)/(2(1 − 5y²)), then y² = (2·c2 − 1)/(10·c2 − 1), provided the denominators are nonzero. -/
theorem y_squared_from_squared_slope (y c2 : ℝ) (hy : 0 < y) (hne : 2 * (1 - 5 * y ^ 2) ≠ 0) (hne1 : 10 * c2 - 1 ≠ 0)
    (ec2 : c2 = (1 - y ^ 2) / (2 * (1 - 5 * y ^ 2))) :
    (2 * c2 - 1) / (10 * c2 - 1) = y ^ 2 := by
  subst ec2
  grind

/-- With the given formulas for Sey and Sry, the combination Sey + 4·Sry, the sensitivity of the attractive tail's strength ep·rm⁴ to the slope c, equals (1 − 5y²)²/(2(3 − 5y²)). -/
theorem combined_sensitivity_of_tail_strength (y Sey Sry : ℝ) (hy : 0 < y) (hne : 4 * y ^ 2 * (3 - 5 * y ^ 2) ≠ 0)
    (hne1 : 16 * y ^ 2 * (3 - 5 * y ^ 2) ≠ 0) (hne2 : 2 * (3 - 5 * y ^ 2) ≠ 0)
    (eSey : Sey = (-3) * (1 - y ^ 2) * (1 - 5 * y ^ 2) ^ 2 / (4 * y ^ 2 * (3 - 5 * y ^ 2)))
    (eSry : Sry = (3 - y ^ 2) * (1 - 5 * y ^ 2) ^ 2 / (16 * y ^ 2 * (3 - 5 * y ^ 2))) :
    Sey + 4 * Sry = (1 - 5 * y ^ 2) ^ 2 / (2 * (3 - 5 * y ^ 2)) := by
  subst eSry eSey
  field_simp
  ring

end ClassicalOrbitingInAPotentialAnd
